import Mathlib

/-!
# Image-force lowering and the ideality factor of a Schottky contact

A metal contact on a uniformly doped n-type semiconductor carries thermionic-emission current at forward bias v. Assume fully ionised donors of density nd, nondegenerate electrons, the depletion approximation, and a barrier height ph (in volts, before image lowering) independent of bias, doping and temperature.

With temperature tt, kq = k/q (Boltzmann's constant over the elementary charge q) and conduction-band effective density of states N_c = nc·tt^(3/2), where nc is a constant prefactor, the band bending is ψ = ph − kq·tt·ln(N_c/nd) − v.

Let fs be the interface field magnitude and es the absolute permittivity. At a distance x from the metal much smaller than the depletion width W, the electron's potential energy divided by q is ph − fs·x − q/(16π·es·x), peaking at x_m = √(q/(16π·es·fs)). With z = x_m/W, the ideality factor is n = 1/(1 − z).
-/

open Real

namespace ImageForceLoweringAndTheIdeality

/-- At x_m = √(q/(16π·es·fs)), the field term fs·x_m and the image term q/(16π·es·x_m) add up to a barrier lowering of 2·fs·x_m. -/
theorem barrier_lowering_eq_twice_field_times_peak_distance (fs q es : ℝ) (hfs : 0 < fs) (hq : 0 < q) (hes : 0 < es) :
    fs * √(q / (16 * π * es * fs)) + q / (16 * π * es * √(q / (16 * π * es * fs))) = 2 * fs * √(q / (16 * π * es * fs)) := by
  grind

/-- For positive z ≠ 1, the derivative of the ideality factor n = 1/(1 − z) with respect to the length ratio z is n². -/
theorem ideality_factor_derivative_eq_its_square (z : ℝ) (hz : 0 < z) (hne : 1 - z ≠ 0) :
    deriv (fun z ↦ 1 / (1 - z)) z = (1 / (1 - z)) ^ 2 := by
  have hder : HasDerivAt (fun z ↦ 1 / (1 - z)) _ z :=
    (hasDerivAt_const _ 1).fun_div ((hasDerivAt_id' _).const_sub 1) hne
  rw [hder.deriv]
  field_simp
  ring

/-- At fixed bias, doping and barrier height, with N_c = nc·tt^(3/2), the derivative of the band bending with respect to temperature is −kq·[ln(N_c/nd) + 3/2]. -/
theorem band_bending_temperature_derivative (nd v ph nc tt kq : ℝ) (hnd : 0 < nd) (hv : 0 < v) (hph : 0 < ph) (hnc : 0 < nc)
    (htt : 0 < tt) (hkq : 0 < kq) :
    deriv (fun tt ↦ ph - kq * tt * log (nc * (√tt) ^ 3 / nd) - v) tt = (-kq) * (log (nc * (√tt) ^ 3 / nd) + 3 / 2) := by
  have hder : HasDerivAt (fun tt ↦ ph - kq * tt * log (nc * (√tt) ^ 3 / nd) - v) _ tt :=
    ((((hasDerivAt_id' _).const_mul kq).fun_mul ((((((hasDerivAt_id' _).sqrt (by positivity)).fun_pow 3).const_mul nc).div_const nd).log (by positivity))).const_sub ph).sub_const v
  rw [hder.deriv]
  grind

end ImageForceLoweringAndTheIdeality
